import Mathlib

/-!
# Hydrogen evolution under Temkin adsorption: coverage correction and reaction order

Hydrogen atoms adsorb on an electrode from protons and electrons in equilibrium, and a slow one-way step removes them. They occupy equivalent sites at random with coverage y, and their standard free energy of adsorption rises as G·R·T·y; w = 1/G. Removal lowers its barrier by gm·G·R·T·y per atom. For electrochemical desorption (H_ads + H⁺ + e⁻ → H₂), the varying coverage adds the correction δ = (1 − gm − y)/(1 + G·y·(1 − y)) to the transfer coefficient bt + gm, where bt is the symmetry factor for the potential. At fixed coverage the logarithm of this step's rate is log q − bt·F·E/(R·T) plus a constant, with q the proton concentration divided by its standard value and E the electrode potential against a fixed reference. The quantity h = log q − F·E/(R·T) is constant at fixed overpotential, temperature and hydrogen pressure.
-/

open Real

namespace HydrogenEvolutionUnderTemkinAdsorptionCoverage

/-- The derivative of the correction δ with respect to w = 1/G, taken at w = 0 and fixed coverage, is (1 − gm − y)/(y(1 − y)). -/
theorem coverage_correction_first_order_in_inverse_repulsion (y gm : ℝ) (hy : 0 < y) (hgm : 0 < gm) (hne : 0 + y * (1 - y) ≠ 0)
    (hne1 : y * (1 - y) ≠ 0) :
    deriv (fun w ↦ w * (1 - gm - y) / (w + y * (1 - y))) 0 = (1 - gm - y) / (y * (1 - y)) := by
  have hder : HasDerivAt (fun w ↦ w * (1 - gm - y) / (w + y * (1 - y))) _ 0 :=
    ((hasDerivAt_id' _).mul_const (1 - gm - y)).fun_div ((hasDerivAt_id' _).add_const (y * (1 - y))) (by positivity)
  rw [hder.deriv]
  grind

/-- For gm = 1, the derivative of −δ with respect to the coverage y is (1 + G·y²)/(1 + G·y·(1 − y))². -/
theorem deriv_neg_correction_wrt_coverage_at_gm_one (y G : ℝ) (hy : 0 < y) (hG : 0 < G) (hne : 1 + G * y * (1 - y) ≠ 0)
    (hne1 : (1 + G * y * (1 - y)) ^ 2 ≠ 0) :
    deriv (fun y ↦ y / (1 + G * y * (1 - y))) y = (1 + G * y ^ 2) / (1 + G * y * (1 - y)) ^ 2 := by
  have hder : HasDerivAt (fun y ↦ y / (1 + G * y * (1 - y))) _ y :=
    (hasDerivAt_id' _).fun_div ((((hasDerivAt_id' _).const_mul G).fun_mul ((hasDerivAt_id' _).const_sub 1)).const_add 1) hne
  rw [hder.deriv]
  ring

/-- At constant overpotential, the order of electrochemical desorption in the proton concentration is 1 − bt. -/
theorem desorption_order_at_constant_overpotential (bt q h : ℝ) (hbt : 0 < bt) (hq : 0 < q) (hh : 0 < h) :
    q * deriv (fun q ↦ log q + bt * (h - log q)) q = 1 - bt := by
  have hder : HasDerivAt (fun q ↦ log q + bt * (h - log q)) _ q :=
    ((hasDerivAt_id' _).log (by positivity)).fun_add ((((hasDerivAt_id' _).log (by positivity)).const_sub h).const_mul bt)
  rw [hder.deriv]
  field_simp
  ring

end HydrogenEvolutionUnderTemkinAdsorptionCoverage
